import Mathlib

/-!
# Quantum defect of a Rydberg electron on a dipolar core

A Rydberg electron moves around a fixed core consisting of a point charge Z and a point dipole d. In atomic units its potential energy is −Z/r − d cos θ/r² and its levels are E = −Z²/[2(n − μ)²], with principal quantum number n and quantum defect μ. The symbol l is the orbital angular momentum at zero dipole, and m is the magnitude of its component along the dipole axis. The dipole couples l to l ± 1. For l ≥ 1, second-order perturbation theory gives μ = 2d²S/(2l + 1), where S = a(l + 1)²/(l + 1) − a(l)²/l and a(l)² = (l² − m²)/[(2l − 1)(2l + 1)]. These relations are premises. The theorems are algebraic steps that simplify S and μ, with l, m and d treated as real numbers.
-/

open Real

namespace QuantumDefectOfARydbergElectron

/-- For l > 0, m > 0 and nonzero denominators, the part of the angular coupling sum S without m² and the part proportional to m² add up to −[l(l + 1) − 3m²]/[l(l + 1)(2l − 1)(2l + 3)]. -/
theorem angular_coupling_sum_closed_form (l m : ℝ) (hl : 0 < l) (hm : 0 < m) (hne : (2 * l - 1) * (2 * l + 1) * (2 * l + 3) ≠ 0)
    (hne1 : l * (l + 1) * (2 * l - 1) * (2 * l + 1) * (2 * l + 3) ≠ 0)
    (hne2 : l * (l + 1) * (2 * l - 1) * (2 * l + 3) ≠ 0) :
    ((l + 1) * (2 * l - 1) - l * (2 * l + 3)) / ((2 * l - 1) * (2 * l + 1) * (2 * l + 3)) + m ^ 2 * ((l + 1) * (2 * l + 3) - l * (2 * l - 1)) / (l * (l + 1) * (2 * l - 1) * (2 * l + 1) * (2 * l + 3)) = (-(l * (l + 1) - 3 * m ^ 2)) / (l * (l + 1) * (2 * l - 1) * (2 * l + 3)) := by
  field_simp
  ring

/-- For f states (l = 3) with m > 0 and d > 0, the second-order expression for the quantum defect, −2d²[l(l + 1) − 3m²]/[l(l + 1)(2l − 1)(2l + 1)(2l + 3)], reduces to −(4 − m²)d²/(2·5·7·9). -/
theorem second_order_quantum_defect_of_f_states (m d : ℝ) (hm : 0 < m) (hd : 0 < d) :
    (-2) * d ^ 2 * (3 * (3 + 1) - 3 * m ^ 2) / (3 * (3 + 1) * (2 * 3 - 1) * (2 * 3 + 1) * (2 * 3 + 3)) = (-(4 - m ^ 2)) * d ^ 2 / (2 * 5 * 7 * 9) := by
  ring

end QuantumDefectOfARydbergElectron
